import Mathlib

/-!
# Retrograde solubility maximum of a crystal in contact with a regular-solution melt

A nearly pure crystal A with dilute solute B coexists with a regular-solution melt of solute fraction x and mixing enthalpy w·x(1−x). Energies are molar. hf is the fusion enthalpy of A, which melts at Tm; sg = hf/(R·Tm); t = RT; nA, nB are amounts in the melt. Transferring B from its pure liquid into the crystal costs H−TS; from infinitely dilute melt the enthalpy is H∞ = H−w. hf, H, S, w are constant. hs is H, or H∞ where stated. bx is 1/RT on the liquidus. With y the crystal's solute fraction, lx = ln y − S/R. fx = f(x) is the enthalpy of forming one mole of melt from the crystal; at the solubility maximum it vanishes and lx equals lpeak. Ideal melts peak at x₀ = hf/(hf+H) or, using H∞, at q = hf/(hf+H∞). ep is w/(hf+H∞).
-/

open Real

namespace RetrogradeSolubilityMaximumOfACrystal

/-- The derivative of the melt's total Gibbs energy of mixing with respect to the amount of host nA is RT·ln(1−x) + w·x², where x = nB/(nA+nB). -/
theorem host_chemical_potential_of_mixing (nA nB w t : ℝ) (hnA : 0 < nA) (hnB : 0 < nB) (hw : 0 < w) (ht : 0 < t) :
    deriv (fun nA ↦ t * (nA * log (nA / (nA + nB)) + nB * log (nB / (nA + nB))) + w * nA * nB / (nA + nB)) nA = t * log (nA / (nA + nB)) + w * (nB / (nA + nB)) ^ 2 := by
  have hder : HasDerivAt (fun nA ↦ t * (nA * log (nA / (nA + nB)) + nB * log (nB / (nA + nB))) + w * nA * nB / (nA + nB)) _ nA :=
    ((((hasDerivAt_id' _).fun_mul (((hasDerivAt_id' _).fun_div ((hasDerivAt_id' _).add_const nB) (by positivity)).log (by positivity))).fun_add ((((hasDerivAt_const _ nB).fun_div ((hasDerivAt_id' _).add_const nB) (by positivity)).log (by positivity)).const_mul nB)).const_mul t).fun_add ((((hasDerivAt_id' _).const_mul w).mul_const nB).fun_div ((hasDerivAt_id' _).add_const nB) (by positivity))
  rw [hder.deriv]
  field_simp
  ring

/-- The derivative of the melt's total Gibbs energy of mixing with respect to the amount of solute nB is RT·ln x + w·(1−x)², where x = nB/(nA+nB). -/
theorem solute_chemical_potential_of_mixing (nA nB w t : ℝ) (hnA : 0 < nA) (hnB : 0 < nB) (hw : 0 < w) (ht : 0 < t) :
    deriv (fun nB ↦ t * (nA * log (nA / (nA + nB)) + nB * log (nB / (nA + nB))) + w * nA * nB / (nA + nB)) nB = t * log (nB / (nA + nB)) + w * (nA / (nA + nB)) ^ 2 := by
  have hder : HasDerivAt (fun nB ↦ t * (nA * log (nA / (nA + nB)) + nB * log (nB / (nA + nB))) + w * nA * nB / (nA + nB)) _ nB :=
    ((((((hasDerivAt_const _ nA).fun_div ((hasDerivAt_id' _).const_add nA) (by positivity)).log (by positivity)).const_mul nA).fun_add ((hasDerivAt_id' _).fun_mul (((hasDerivAt_id' _).fun_div ((hasDerivAt_id' _).const_add nA) (by positivity)).log (by positivity)))).const_mul t).fun_add (((hasDerivAt_id' _).const_mul (w * nA)).fun_div ((hasDerivAt_id' _).const_add nA) (by positivity))
  rw [hder.deriv]
  field_simp
  ring

/-- The value 1/RT = (sg − ln(1−x))/(hf + w·x²) satisfies the condition that the host has equal chemical potentials in crystal and melt, ln(1−x) + w·x²/RT = sg − hf/RT. -/
theorem liquidus_satisfies_host_equilibrium (x w hf sg bx : ℝ) (hx : 0 < x) (hw : 0 < w) (hhf : 0 < hf) (hsg : 0 < sg)
    (ebx : bx = (sg - log (1 - x)) / (hf + w * x ^ 2)) :
    log (1 - x) + bx * w * x ^ 2 = sg - bx * hf := by
  subst ebx
  field_simp
  ring

/-- Along the liquidus, the derivative of 1/RT with respect to x, multiplied by hf + w·x², equals D/(1−x), where D = 1 − 2w·x(1−x)/RT. -/
theorem slope_of_inverse_temperature_along_liquidus (x w hf sg bx : ℝ) (hx : 0 < x) (hw : 0 < w) (hhf : 0 < hf) (hsg : 0 < sg)
    (hne : 1 - x ≠ 0) (ebx : bx = (sg - log (1 - x)) / (hf + w * x ^ 2)) :
    deriv (fun x ↦ (sg - log (1 - x)) / (hf + w * x ^ 2)) x * (hf + w * x ^ 2) = (1 - 2 * bx * w * x * (1 - x)) / (1 - x) := by
  subst ebx
  have hder : HasDerivAt (fun x ↦ (sg - log (1 - x)) / (hf + w * x ^ 2)) _ x :=
    ((((hasDerivAt_id' _).const_sub 1).log hne).const_sub sg).fun_div ((((hasDerivAt_id' _).fun_pow 2).const_mul w).const_add hf) (by positivity)
  rw [hder.deriv]
  field_simp
  ring

/-- The expression ε·x₀(1−x₀) with ε = w/(hf+H), which is the first-order shift of the melt composition at the maximum, equals w·hf·H/(hf+H)³. -/
theorem first_order_composition_shift_in_enthalpies (w hf hs : ℝ) (hw : 0 < w) (hhf : 0 < hf) (hhs : 0 < hs) :
    w / (hf + hs) * (hf / (hf + hs)) * (1 - hf / (hf + hs)) = w * hf * hs / (hf + hs) ^ 3 := by
  field_simp
  ring

/-- Along the liquidus, ln y − S/R = ln x − (H − w(1−x)²)/RT equals lpeak = ln x − ((1−x)/x)·(sg − ln(1−x)), which does not contain w, plus f(x)/(x·RT). Here f(x) = (1−x)·hf − x·H + w·x(1−x). -/
theorem log_solubility_eq_peak_form_plus_enthalpy_term (x w hf hs sg bx fx lpeak lx : ℝ) (hx : 0 < x) (hw : 0 < w) (hhf : 0 < hf) (hhs : 0 < hs)
    (hsg : 0 < sg) (ebx : bx = (sg - log (1 - x)) / (hf + w * x ^ 2))
    (efx : fx = (1 - x) * hf - x * hs + w * x * (1 - x))
    (elpeak : lpeak = log x - (1 - x) / x * (sg - log (1 - x)))
    (elx : lx = log x - bx * (hs - w * (1 - x) ^ 2)) :
    lx = lpeak + bx * fx / x := by
  subst elx elpeak efx ebx
  field_simp
  ring

/-- Here hs is H∞. Substituting H = H∞ + w turns the enthalpy f(x) into (1−x)·hf − x·H∞ − w·x². -/
theorem melt_formation_enthalpy_in_dilute_reference (x w hf hs : ℝ) (hx : 0 < x) (hw : 0 < w) (hhf : 0 < hf) (hhs : 0 < hs) :
    (1 - x) * hf - x * (hs + w) + w * x * (1 - x) = (1 - x) * hf - x * hs - w * x ^ 2 := by
  ring

/-- The expression 2q/(1 + √(1 + 4·ep·q)), which is the melt composition at the maximum written in terms of H∞, has derivative −q² with respect to ep at ep = 0, with q held fixed. -/
theorem peak_composition_slope_in_dilute_reference (q : ℝ) (hq : 0 < q) (hne : 1 + √(1 + 4 * 0 * q) ≠ 0) :
    deriv (fun ep ↦ 2 * q / (1 + √(1 + 4 * ep * q))) 0 = -q ^ 2 := by
  have hder : HasDerivAt (fun ep ↦ 2 * q / (1 + √(1 + 4 * ep * q))) _ 0 :=
    (hasDerivAt_const _ (2 * q)).fun_div ((((((hasDerivAt_id' _).const_mul 4).mul_const q).const_add 1).sqrt (by positivity)).const_add 1) (by positivity)
  rw [hder.deriv]
  simp
  ring

/-- At the ideal peak composition x₀ = hf/(hf+H), the enthalpy f of the regular melt equals the mixing enthalpy w·x₀(1−x₀). -/
theorem melt_formation_enthalpy_at_ideal_peak (w hf hs : ℝ) (hw : 0 < w) (hhf : 0 < hf) (hhs : 0 < hs) :
    (1 - hf / (hf + hs)) * hf - hf / (hf + hs) * hs + w * (hf / (hf + hs)) * (1 - hf / (hf + hs)) = w * (hf / (hf + hs)) * (1 - hf / (hf + hs)) := by
  field_simp
  ring

/-- Here hs is H∞. At the ideal peak composition q = hf/(hf+H∞), the enthalpy f of the regular melt equals −w·q². -/
theorem melt_formation_enthalpy_at_dilute_reference_ideal_peak (w hf hs : ℝ) (hw : 0 < w) (hhf : 0 < hf) (hhs : 0 < hs) :
    (1 - hf / (hf + hs)) * hf - hf / (hf + hs) * hs - w * (hf / (hf + hs)) ^ 2 = (-w) * (hf / (hf + hs)) ^ 2 := by
  field_simp
  ring

end RetrogradeSolubilityMaximumOfACrystal
